import Mathlib

/-!
# Tafel slope of anodic p-silicon with a divided potential drop

p-type silicon dissolves anodically in HF. The potential from flat band divides into space-charge and Helmholtz drops, V = V_sc + V_H, across capacitances in series. Holes are in equilibrium; the current is j ∝ p_s·exp(αqV_H/kT), with surface hole density p_s and constant transfer coefficient α (a). The reduced slope is s = d ln j/dv, where v = qV/kT. In the first theorem, x is the differential space-charge capacitance C_sc, ch the constant Helmholtz capacitance C_H (both per area), and f is γ = d ln p_s/du, where u = qV_sc/kT.

The others concern a model with N_s single-level sites per area: f ∝ p_s is their Fermi hole occupation, fz its flat-band value, x is u, and lm is λ = q²N_s/(kT·C_H), so qV_H/kT = λ(f − fz). In the dilute limit, w = λf, w0 = λ·fz, and v = ln(w/w0) + w − w0.
-/

open Real

namespace TafelSlopeOfAnodicPSilicon

/-- For positive capacitances, γ and α, the reduced slope (γC_H + αC_sc)/(C_H + C_sc) minus α equals (γ − α)·C_H/(C_H + C_sc). -/
theorem reduced_slope_minus_transfer_coefficient (x ch f a : ℝ) (hx : 0 < x) (hch : 0 < ch) (hf : 0 < f) (ha : 0 < a) :
    (f * ch + a * x) / (ch + x) - a = (f - a) * ch / (ch + x) := by
  field_simp
  ring

/-- In the one-level model, the quotient of 1/f + αλ (the expression for d ln j/df) and 1/[f(1 − f)] + λ (the expression for dv/df) equals [1 − f + αλf(1 − f)]/[1 + λf(1 − f)], provided the denominators are nonzero. -/
theorem one_level_reduced_slope_simplified (lm f a : ℝ) (hlm : 0 < lm) (hf : 0 < f) (ha : 0 < a) (hne : 1 / (f * (1 - f)) + lm ≠ 0)
    (hne1 : f * (1 - f) ≠ 0) (hne2 : 1 + lm * f * (1 - f) ≠ 0) :
    (1 / f + a * lm) / (1 / (f * (1 - f)) + lm) = (1 - f + a * lm * f * (1 - f)) / (1 + lm * f * (1 - f)) := by
  grind

/-- For the Fermi occupation f = fz·eᵘ/(1 − fz + fz·eᵘ), the derivative of ln f with respect to u, which is γ in the one-level model, equals 1 − f. -/
theorem deriv_log_occupation_eq_one_sub_occupation (x fz : ℝ) (hx : 0 < x) (hfz : 0 < fz) (hne : 1 - fz + fz * exp x ≠ 0) :
    deriv (fun x ↦ log (fz * exp x / (1 - fz + fz * exp x))) x = 1 - fz * exp x / (1 - fz + fz * exp x) := by
  have hder : HasDerivAt (fun x ↦ log (fz * exp x / (1 - fz + fz * exp x))) _ x :=
    (((hasDerivAt_id' _).exp.const_mul fz).fun_div (((hasDerivAt_id' _).exp.const_mul fz).const_add (1 - fz)) hne).log (by positivity)
  rw [hder.deriv]
  field_simp

/-- λ divided by du/df, the derivative of ln[f/(1 − f)] with respect to f, equals λf(1 − f). This quotient is the capacitance ratio C_sc/C_H of the one-level model. -/
theorem one_level_capacitance_ratio (lm f : ℝ) (hlm : 0 < lm) (hf : 0 < f) (hne : deriv (fun f ↦ log (f / (1 - f))) f ≠ 0)
    (hne1 : 1 - f ≠ 0) :
    lm / deriv (fun f ↦ log (f / (1 - f))) f = lm * f * (1 - f) := by
  have hder : HasDerivAt (fun f ↦ log (f / (1 - f))) _ f :=
    ((hasDerivAt_id' _).fun_div ((hasDerivAt_id' _).const_sub 1) hne1).log (by positivity)
  rw [hder.deriv]
  field_simp
  ring

/-- In the dilute limit, the reduced potential v = ln(w/w0) + w − w0, taken at w = 1, equals 1 − w0 − ln w0. -/
theorem dilute_reduced_potential_at_w_eq_one (w0 : ℝ) (hw0 : 0 < w0) :
    log (1 / w0) + 1 - w0 = 1 - w0 - log w0 := by
  simp
  ring

end TafelSlopeOfAnodicPSilicon
